import Mathlib

/-!
# Noise and optimum gain in the active reset of a pixel

A pixel's sense node, of capacitance C, is reset through a resistor R at temperature T, driven by an amplifier of flat gain −As. The resistor's Johnson noise and the amplifier's white input noise are independent; rs is the amplifier's noise density divided by 4kTR, with k Boltzmann's constant.

The following model results are taken as given. The stationary charge variance is kTC·F, with F = (1+rs·As²)/(1+As). The optimum gain p satisfies rs = 1/(p(p+2)).

For a stable loop with frequency-dependent gain, the node's impulse responses to resistor and amplifier noise are g and −h. In scaled time x = t/(RC) > 0, h = −g−dg/dx and F = 2∫₀^∞(g²+rs·h²)dx. The values of g and dg/dx are g0 and g1.

If a fraction b of C joins the node to the amplifier output, the effective gain (1−b)·As/(1+b·As) replaces As in F.
-/

open Real

namespace NoiseAndOptimumGainInThe

/-- For positive As and rs, the derivative of the variance factor F with respect to the gain As is (rs·As² + 2·rs·As − 1)/(1 + As)². -/
theorem variance_factor_deriv_gain (As rs : ℝ) (hAs : 0 < As) (hrs : 0 < rs) :
    deriv (fun As ↦ (1 + rs * As ^ 2) / (1 + As)) As = (rs * As ^ 2 + 2 * rs * As - 1) / (1 + As) ^ 2 := by
  have hder : HasDerivAt (fun As ↦ (1 + rs * As ^ 2) / (1 + As)) _ As :=
    ((((hasDerivAt_id' _).fun_pow 2).const_mul rs).const_add 1).fun_div ((hasDerivAt_id' _).const_add 1) (by positivity)
  rw [hder.deriv]
  ring

/-- For positive As and rs, the variance factor F minus its passive-reset value 1 equals As·(rs·As − 1)/(1 + As). -/
theorem variance_factor_sub_passive_value (As rs : ℝ) (hAs : 0 < As) (hrs : 0 < rs) :
    (1 + rs * As ^ 2) / (1 + As) - 1 = As * (rs * As - 1) / (1 + As) := by
  field_simp
  ring

/-- For positive As and rs, the variance factor F is the sum of a term rs·(1 + As) proportional to 1 + As, a term (1 + rs)/(1 + As) inversely proportional to it, and the constant −2·rs. -/
theorem variance_factor_in_one_plus_gain (As rs : ℝ) (hAs : 0 < As) (hrs : 0 < rs) :
    (1 + rs * As ^ 2) / (1 + As) = rs * (1 + As) + (1 + rs) / (1 + As) - 2 * rs := by
  field_simp
  ring

/-- For p > 0, with rs = 1/(p(p + 2)) and h = −g0 − g1, the variance integrand g0² + rs·h² equals rs·(h − p·g0)² − 2·rs·p·g0·g1. -/
theorem variance_integrand_complete_square (p g0 g1 : ℝ) (hp : 0 < p) :
    g0 ^ 2 + (g0 + g1) ^ 2 / (p * (p + 2)) = ((-g0) - g1 - p * g0) ^ 2 / (p * (p + 2)) - 2 * p * g0 * g1 / (p * (p + 2)) := by
  field_simp
  ring

/-- For the example response g(x) = (1 + x)·exp(−2x) to resistor noise, h = −g − dg/dx equals x·exp(−2x) at every scaled time x > 0. -/
theorem amplifier_noise_response_example (x : ℝ) (hx : 0 < x) :
    (-(1 + x)) * exp ((-2) * x) - deriv (fun x ↦ (1 + x) * exp ((-2) * x)) x = x * exp ((-2) * x) := by
  have hder : HasDerivAt (fun x ↦ (1 + x) * exp ((-2) * x)) _ x :=
    ((hasDerivAt_id' _).const_add 1).fun_mul ((hasDerivAt_id' _).const_mul (-2)).exp
  rw [hder.deriv]
  ring

/-- For positive As and b, the derivative of the effective gain (1 − b)·As/(1 + b·As) with respect to the amplifier gain As is (1 − b)/(1 + b·As)². -/
theorem effective_gain_deriv_amplifier_gain (As b : ℝ) (hAs : 0 < As) (hb : 0 < b) :
    deriv (fun As ↦ (1 - b) * As / (1 + b * As)) As = (1 - b) / (1 + b * As) ^ 2 := by
  have hder : HasDerivAt (fun As ↦ (1 - b) * As / (1 + b * As)) _ As :=
    ((hasDerivAt_id' _).const_mul (1 - b)).fun_div (((hasDerivAt_id' _).const_mul b).const_add 1) (by positivity)
  rw [hder.deriv]
  ring

end NoiseAndOptimumGainInThe
